import Mathlib

/-!
# Ion-neutral synergy in halogen etching of a surface

A surface receives ions and halogen-bearing molecules. Molecules halogenate bare sites; halogenated sites etch spontaneously and under ions, and bare sites are sputtered. Halogen leaves only together with its substrate atom, and every removal exposes a bare site. Rates and fluxes are per area and time.

g is the ion flux, a the rate at which a fully bare surface would gain halogenated sites, and k the spontaneous etch rate of a fully halogenated surface. Y and Y0 are the substrate atoms removed per ion striking a halogenated or a bare site. a, k, Y and Y0 are independent of coverage and ion flux. th is the steady halogenated fraction with both fluxes on, thn that without ions. q is the halogenated fraction at time zero, qt that at time t, and n the number of sites per area. exc is the combined removal rate minus the sum of the rates with molecules alone and ions alone.
-/

open Real

namespace IonNeutralSynergyInHalogenEtching

/-- The coverage that relaxes exponentially from q towards th satisfies the site balance: its time derivative is the gain of halogenated sites minus their spontaneous and ion-driven loss, divided by n. -/
theorem coverage_relaxation_satisfies_site_balance (a k g Y t n q th qt : ℝ) (ha : 0 < a) (hk : 0 < k) (hg : 0 < g) (hY : 0 < Y)
    (ht : 0 < t) (hn : 0 < n) (hq : 0 < q) (eth : th = a / (a + k + Y * g))
    (eqt : qt = th + (q - th) * exp ((-(a + k + Y * g)) * t / n)) :
    deriv (fun t ↦ a / (a + k + Y * g) + (q - a / (a + k + Y * g)) * exp ((-(a + k + Y * g)) * t / n)) t = (a * (1 - qt) - (k + Y * g) * qt) / n := by
  subst eqt eth
  have hder : HasDerivAt (fun t ↦ a / (a + k + Y * g) + (q - a / (a + k + Y * g)) * exp ((-(a + k + Y * g)) * t / n)) _ t :=
    ((((hasDerivAt_id' _).const_mul (-(a + k + Y * g))).div_const n).exp.const_mul (q - a / (a + k + Y * g))).const_add (a / (a + k + Y * g))
  rw [hder.deriv]
  field_simp
  ring

/-- The drop in the spontaneous etch rate caused by the ions equals the fraction 1 − thn of the ion-driven removal from halogenated sites. -/
theorem spontaneous_etching_loss_eq_share_of_ion_driven_removal (a k g Y th thn : ℝ) (ha : 0 < a) (hk : 0 < k) (hg : 0 < g) (hY : 0 < Y)
    (eth : th = a / (a + k + Y * g)) (ethn : thn = a / (a + k)) :
    k * (thn - th) = g * Y * th * (1 - thn) := by
  subst ethn eth
  field_simp
  ring

/-- The excess of the combined removal rate over the sum of the two separate rates is g·th·(Y·thn − Y0). -/
theorem excess_rate_eq_ion_flux_mul_coverage_mul_yield_difference (a k g Y Y0 th thn exc : ℝ) (ha : 0 < a) (hk : 0 < k) (hg : 0 < g) (hY : 0 < Y)
    (hY0 : 0 < Y0) (eth : th = a / (a + k + Y * g)) (ethn : thn = a / (a + k))
    (eexc : exc = k * th + Y * g * th + Y0 * g * (1 - th) - k * thn - Y0 * g) :
    exc = g * th * (Y * thn - Y0) := by
  subst eexc ethn eth
  field_simp
  ring

/-- The difference Y·thn − Y0, expressed through the supply a of halogenated sites, is (a·(Y − Y0) − k·Y0)/(a + k). -/
theorem yield_difference_in_terms_of_supply (a k Y Y0 thn : ℝ) (ha : 0 < a) (hk : 0 < k) (hY : 0 < Y) (hY0 : 0 < Y0)
    (ethn : thn = a / (a + k)) :
    Y * thn - Y0 = (a * (Y - Y0) - k * Y0) / (a + k) := by
  subst ethn
  field_simp
  ring

/-- The derivative of g·th, the ion flux that strikes halogenated sites, with respect to the total ion flux g is a·(a + k)/(a + k + Y·g)². -/
theorem deriv_ion_flux_on_halogenated_sites (a k g Y : ℝ) (ha : 0 < a) (hk : 0 < k) (hg : 0 < g) (hY : 0 < Y) :
    deriv (fun g ↦ g * (a / (a + k + Y * g))) g = a * (a + k) / (a + k + Y * g) ^ 2 := by
  have hder : HasDerivAt (fun g ↦ g * (a / (a + k + Y * g))) _ g :=
    (hasDerivAt_id' _).fun_mul ((hasDerivAt_const _ a).fun_div (((hasDerivAt_id' _).const_mul Y).const_add (a + k)) (by positivity))
  rw [hder.deriv]
  field_simp
  ring

/-- The derivative of the excess rate with respect to the ion flux, taken at zero ion flux, is thn·(Y·thn − Y0). -/
theorem deriv_excess_rate_at_zero_ion_flux (a k Y Y0 thn : ℝ) (ha : 0 < a) (hk : 0 < k) (hY : 0 < Y) (hY0 : 0 < Y0)
    (hne : a + k + Y * 0 ≠ 0) (ethn : thn = a / (a + k)) :
    deriv (fun g ↦ k * (a / (a + k + Y * g)) + Y * g * (a / (a + k + Y * g)) + Y0 * g * (1 - a / (a + k + Y * g)) - k * (a / (a + k)) - Y0 * g) 0 = thn * (Y * thn - Y0) := by
  subst ethn
  have hder : HasDerivAt (fun g ↦ k * (a / (a + k + Y * g)) + Y * g * (a / (a + k + Y * g)) + Y0 * g * (1 - a / (a + k + Y * g)) - k * (a / (a + k)) - Y0 * g) _ 0 :=
    ((((((hasDerivAt_const _ a).fun_div (((hasDerivAt_id' _).const_mul Y).const_add (a + k)) (by positivity)).const_mul k).fun_add (((hasDerivAt_id' _).const_mul Y).fun_mul ((hasDerivAt_const _ a).fun_div (((hasDerivAt_id' _).const_mul Y).const_add (a + k)) (by positivity)))).fun_add (((hasDerivAt_id' _).const_mul Y0).fun_mul (((hasDerivAt_const _ a).fun_div (((hasDerivAt_id' _).const_mul Y).const_add (a + k)) (by positivity)).const_sub 1))).sub_const (k * (a / (a + k)))).fun_sub ((hasDerivAt_id' _).const_mul Y0)
  rw [hder.deriv]
  field_simp
  ring

end IonNeutralSynergyInHalogenEtching
